import Mathlib

/-!
# Boundaries of the γ loop in a dilute iron alloy

A solute in iron is shared between a bcc phase α and an fcc phase γ at equilibrium and constant pressure. Both phases mix ideally. For pure iron, the heat capacities of the phases differ by a constant; the solute's transfer energy from α to γ is also constant.

t is the temperature, a the lower α/γ equilibrium temperature of pure iron, and ts the temperature where its two phases have equal enthalpy. With R the gas constant, p is the heat capacity of α minus that of γ for pure iron, divided by R, and b is the transfer energy divided by R. The driving force, us or v, is (G of α − G of γ)/(Rt) for pure iron. k or ks is the solute mole fraction in γ divided by that in α. In the dilute limit the α boundary lies at us/(1 − ks); xe is its mole fraction without this approximation.
-/

open Real

namespace BoundariesOfTheLoopInA

/-- The derivative of the driving force p·(ts/a − ts/t − ln(t/a)) with respect to temperature is p·(ts − t)/t². -/
theorem deriv_driving_force_wrt_temperature (t p ts a : ℝ) (ht : 0 < t) (hp : 0 < p) (hts : 0 < ts) (ha : 0 < a) :
    deriv (fun t ↦ p * (ts / a - ts / t - log (t / a))) t = p * (ts - t) / t ^ 2 := by
  have hder : HasDerivAt (fun t ↦ p * (ts / a - ts / t - log (t / a))) _ t :=
    ((((hasDerivAt_const _ ts).fun_div (hasDerivAt_id' _) (by positivity)).const_sub (ts / a)).fun_sub (((hasDerivAt_id' _).div_const a).log (by positivity))).const_mul p
  rw [hder.deriv]
  field_simp
  ring

/-- If the temperature of equal enthalpy is ln(t/a)/(1/a − 1/t), the driving force vanishes at t, which is then a second equilibrium temperature of pure iron. -/
theorem driving_force_zero_at_second_equilibrium_temperature (t p a : ℝ) (ht : 0 < t) (hp : 0 < p) (ha : 0 < a) (hne : 1 / a - 1 / t ≠ 0) :
    p * (log (t / a) / (1 / a - 1 / t) / a - log (t / a) / (1 / a - 1 / t) / t - log (t / a)) = 0 := by
  grind

/-- The temperature derivative of the dilute α boundary is (b·x − p·(t − ts))/(t²·(1 − ks)), where x = ks·us/(1 − ks) is the solute mole fraction on the γ boundary. -/
theorem deriv_dilute_alpha_boundary_wrt_temperature (t b p ts a ks us : ℝ) (ht : 0 < t) (hb : 0 < b) (hp : 0 < p) (hts : 0 < ts) (ha : 0 < a)
    (hne : 1 - exp ((-b) / t) ≠ 0) (hne1 : t ^ 2 * (1 - ks) ≠ 0) (hne2 : 1 - ks ≠ 0)
    (eks : ks = exp ((-b) / t)) (eus : us = p * (ts / a - ts / t - log (t / a))) :
    deriv (fun t ↦ p * (ts / a - ts / t - log (t / a)) / (1 - exp ((-b) / t))) t = (b * ks * us / (1 - ks) - p * (t - ts)) / (t ^ 2 * (1 - ks)) := by
  subst eus eks
  have hder : HasDerivAt (fun t ↦ p * (ts / a - ts / t - log (t / a)) / (1 - exp ((-b) / t))) _ t :=
    (((((hasDerivAt_const _ ts).fun_div (hasDerivAt_id' _) (by positivity)).const_sub (ts / a)).fun_sub (((hasDerivAt_id' _).div_const a).log (by positivity))).const_mul p).fun_div (((hasDerivAt_const _ (-b)).fun_div (hasDerivAt_id' _) (by positivity)).exp.const_sub 1) hne
  rw [hder.deriv]
  grind

/-- The α composition xe = (1 − e⁻ᵛ)/(1 − k·e⁻ᵛ), together with the γ composition k·xe, satisfies the equilibrium condition for iron: the ratio of its mole fractions in α and γ is e⁻ᵛ. -/
theorem unexpanded_alpha_boundary_satisfies_iron_equilibrium (k v xe : ℝ) (hk : 0 < k) (hv : 0 < v) (hne : 1 - k * exp (-v) ≠ 0)
    (hne1 : 1 - k * xe ≠ 0) (exe : xe = (1 - exp (-v)) / (1 - k * exp (-v))) :
    (1 - xe) / (1 - k * xe) = exp (-v) := by
  subst exe
  grind

/-- When a doubled transfer energy replaces k by k², the factor (1 − k)/(1 − k²) by which the dilute α boundary composition changes equals 1/(1 + k). -/
theorem alpha_boundary_factor_on_doubling_transfer_energy (k : ℝ) (hk : 0 < k) (hne : 1 - k ^ 2 ≠ 0) :
    (1 - k) / (1 - k ^ 2) = 1 / (1 + k) := by
  field_simp
  ring

/-- For the same replacement of k by k², the factor k·(1 − k)/(1 − k²) by which the dilute γ boundary composition changes equals k/(1 + k). -/
theorem gamma_boundary_factor_on_doubling_transfer_energy (k : ℝ) (hk : 0 < k) (hne : 1 - k ^ 2 ≠ 0) :
    k * (1 - k) / (1 - k ^ 2) = k / (1 + k) := by
  field_simp
  ring

end BoundariesOfTheLoopInA
